import Mathlib

/-!
# Solubility of InAs in an indium-rich regular solution

An In–As melt with arsenic atom fraction x meets solid stoichiometric InAs at fixed pressure. The melt is a regular solution with constant interaction parameter W. InAs melts at Tₘ with entropy of fusion S per mole of formula units; the solid and the equiatomic liquid have equal heat capacities. Dissolving one mole of InAs then changes the Gibbs energy by ΔG = S(Tₘ−T) + RT ln[4x(1−x)] + 2W(x−1/2)², taken here as given. Saturation means ΔG = 0; x₀ denotes the dilute-law solubility.

Symbols: nA and nB are the amounts of In and As, gA and gB the chemical potentials of their pure liquids. With temperature T and gas constant R, th = RT, tm = RTₘ and s = S/R. Wv is W, except in dilute_law_correction_coefficient, where it is w = W/(RT).
-/

open Real

namespace SolubilityOfInasInAnIndium

/-- The derivative of the melt's Gibbs energy with respect to the amount of indium is gA + RT ln(1−x) + Wx², where x = nB/(nA+nB). -/
theorem indium_chemical_potential (nA nB th Wv gA gB : ℝ) (hnA : 0 < nA) (hnB : 0 < nB) (hth : 0 < th) :
    deriv (fun nA ↦ nA * gA + nB * gB + th * (nA * log (nA / (nA + nB)) + nB * log (nB / (nA + nB))) + Wv * nA * nB / (nA + nB)) nA = gA + th * log (nA / (nA + nB)) + Wv * (nB / (nA + nB)) ^ 2 := by
  have hder : HasDerivAt (fun nA ↦ nA * gA + nB * gB + th * (nA * log (nA / (nA + nB)) + nB * log (nB / (nA + nB))) + Wv * nA * nB / (nA + nB)) _ nA :=
    ((((hasDerivAt_id' _).mul_const gA).add_const (nB * gB)).fun_add ((((hasDerivAt_id' _).fun_mul (((hasDerivAt_id' _).fun_div ((hasDerivAt_id' _).add_const nB) (by positivity)).log (by positivity))).fun_add ((((hasDerivAt_const _ nB).fun_div ((hasDerivAt_id' _).add_const nB) (by positivity)).log (by positivity)).const_mul nB)).const_mul th)).fun_add ((((hasDerivAt_id' _).const_mul Wv).mul_const nB).fun_div ((hasDerivAt_id' _).add_const nB) (by positivity))
  rw [hder.deriv]
  field_simp
  ring

/-- The derivative of the melt's Gibbs energy with respect to the amount of arsenic is gB + RT ln x + W(1−x)², where x = nB/(nA+nB). -/
theorem arsenic_chemical_potential (nA nB th Wv gA gB : ℝ) (hnA : 0 < nA) (hnB : 0 < nB) (hth : 0 < th) :
    deriv (fun nB ↦ nA * gA + nB * gB + th * (nA * log (nA / (nA + nB)) + nB * log (nB / (nA + nB))) + Wv * nA * nB / (nA + nB)) nB = gB + th * log (nB / (nA + nB)) + Wv * (nA / (nA + nB)) ^ 2 := by
  have hder : HasDerivAt (fun nB ↦ nA * gA + nB * gB + th * (nA * log (nA / (nA + nB)) + nB * log (nB / (nA + nB))) + Wv * nA * nB / (nA + nB)) _ nB :=
    ((((hasDerivAt_id' _).mul_const gB).const_add (nA * gA)).fun_add ((((((hasDerivAt_const _ nA).fun_div ((hasDerivAt_id' _).const_add nA) (by positivity)).log (by positivity)).const_mul nA).fun_add ((hasDerivAt_id' _).fun_mul (((hasDerivAt_id' _).fun_div ((hasDerivAt_id' _).const_add nA) (by positivity)).log (by positivity)))).const_mul th)).fun_add (((hasDerivAt_id' _).const_mul (Wv * nA)).fun_div ((hasDerivAt_id' _).const_add nA) (by positivity))
  rw [hder.deriv]
  field_simp
  ring

/-- At fixed composition, the Gibbs–Helmholtz expression −(RT)² ∂(ΔG/RT)/∂(RT) for the enthalpy of dissolving one mole of InAs equals STₘ + W/2 − 2Wx(1−x). -/
theorem enthalpy_of_solution_from_gibbs_helmholtz (x th tm s Wv : ℝ) (hx : 0 < x) (hth : 0 < th) (htm : 0 < tm) (hs : 0 < s) :
    (-th ^ 2) * deriv (fun th ↦ (s * (tm - th) + th * log (4 * x * (1 - x)) + 2 * Wv * (x - 1 / 2) ^ 2) / th) th = s * tm + Wv / 2 - 2 * Wv * x * (1 - x) := by
  have hder : HasDerivAt (fun th ↦ (s * (tm - th) + th * log (4 * x * (1 - x)) + 2 * Wv * (x - 1 / 2) ^ 2) / th) _ th :=
    (((((hasDerivAt_id' _).const_sub tm).const_mul s).fun_add ((hasDerivAt_id' _).mul_const (log (4 * x * (1 - x))))).add_const (2 * Wv * (x - 1 / 2) ^ 2)).fun_div (hasDerivAt_id' _) (by positivity)
  rw [hder.deriv]
  field_simp
  ring

/-- The function 2wx(1−x) − ln(1−x), which is the expression for ln(x/x₀) at saturation, has derivative 1 + 2w with respect to x at x = 0, with w held fixed. Here Wv stands for w = W/(RT). -/
theorem dilute_law_correction_coefficient (Wv : ℝ) :
    deriv (fun x ↦ 2 * Wv * x * (1 - x) - log (1 - x)) 0 = 1 + 2 * Wv := by
  have hder : HasDerivAt (fun x ↦ 2 * Wv * x * (1 - x) - log (1 - x)) _ 0 :=
    (((hasDerivAt_id' _).const_mul (2 * Wv)).fun_mul ((hasDerivAt_id' _).const_sub 1)).fun_sub (((hasDerivAt_id' _).const_sub 1).log (by positivity))
  rw [hder.deriv]
  ring

/-- The excess chemical potentials Wx² of indium and W(1−x)² of arsenic add up to W[1 − 2x(1−x)]. -/
theorem sum_of_excess_chemical_potentials (x Wv : ℝ) (hx : 0 < x) :
    Wv * x ^ 2 + Wv * (1 - x) ^ 2 = Wv * (1 - 2 * x * (1 - x)) := by
  ring

end SolubilityOfInasInAnIndium
